import Mathlib

/-!
# Brønsted slope and activation enthalpy in an isokinetic reaction series

Reactions in a series share one elementary step; δ denotes the difference from a reference member. Enthalpy and entropy differences are assumed independent of temperature, with δΔH‡ = Tc·δΔS‡, δΔH° = Te·δΔS° and δΔH‡ = gs·δΔH°. Here Tc is the isokinetic temperature, Te its counterpart for the equilibrium, and gs a constant. Ts is the temperature, Rg the gas constant and dH = δΔH° the difference in standard reaction enthalpy. Rate constants k and equilibrium constants K then obey Rg·δln k = gs·dH/Tc − gs·dH/Ts and Rg·δln K = dH/Te − dH/Ts.

In a model of such a series, each member is one classical harmonic mode of frequency w escaping over a barrier of molar height Es. Harmonic transition-state theory gives k = w·exp(−Es/(Rg·Ts)). The activation enthalpy is Rg·Ts²·d ln(k/Ts)/dTs. All variables in the theorems are positive.
-/

open Real

namespace BrNstedSlopeAndActivationEnthalpy

/-- The Brønsted slope δln k / δln K, with both differences taken at the reaction temperature Ts, equals gs·(1 − Ts/Tc)/(1 − Ts/Te), provided Ts ≠ Te. -/
theorem bronsted_slope_at_reaction_temperature (Ts dH Tc Te gs : ℝ) (hTs : 0 < Ts) (hdH : 0 < dH) (hTc : 0 < Tc) (hTe : 0 < Te)
    (hgs : 0 < gs) (hne : dH / Te - dH / Ts ≠ 0) (hne1 : 1 - Ts / Te ≠ 0) :
    (gs * dH / Tc - gs * dH / Ts) / (dH / Te - dH / Ts) = gs * (1 - Ts / Tc) / (1 - Ts / Te) := by
  grind

/-- For the rate constant k = w·exp(−Es/(Rg·Ts)), the activation enthalpy Rg·Ts²·d ln(k/Ts)/dTs equals Es − Rg·Ts. -/
theorem activation_enthalpy_of_classical_harmonic_mode (w Rg Ts Es : ℝ) (hw : 0 < w) (hRg : 0 < Rg) (hTs : 0 < Ts) (hEs : 0 < Es) :
    Rg * Ts ^ 2 * deriv (fun Ts ↦ log (w * exp ((-Es) / (Rg * Ts)) / Ts)) Ts = Es - Rg * Ts := by
  have hder : HasDerivAt (fun Ts ↦ log (w * exp ((-Es) / (Rg * Ts)) / Ts)) _ Ts :=
    ((((hasDerivAt_const _ (-Es)).fun_div ((hasDerivAt_id' _).const_mul Rg) (by positivity)).exp.const_mul w).fun_div (hasDerivAt_id' _) (by positivity)).log (by positivity)
  rw [hder.deriv]
  field_simp
  ring

end BrNstedSlopeAndActivationEnthalpy
